import Mathlib

/-!
# Rigid C₂ᵥ asymmetric top: a moment of inertia of bent XY₂ and a J = 2 rotational energy

A bent XY₂ molecule is treated as a rigid body of point masses: mx is the mass of X, my the mass of each Y, len the X–Y bond length, and half is half the bond angle. Measured from X along the twofold symmetry axis, both Y nuclei lie at len·cos(half), and the centre of mass lies at zcm.

The rotation of a rigid asymmetric top has the Hamiltonian H = A·Ja² + B·Jb² + C·Jc², with angular momenta in units of ħ. The rotational constants A > B > C are energies, written sA, sB and sC, and sLam is Λ = (A − B) + (A − C). The energy of the level 2₂₁ (J = 2, Ka = 2, Kc = 1) is taken as given in the form 2(A + B + C) + Λ.
-/

open Real

namespace RigidCAsymmetricTopAMoment

/-- The moment of inertia of bent XY₂ about the in-plane axis through the centre of mass, perpendicular to the symmetry axis, equals the reduced mass 2·my·mx/(mx + 2·my) times len²·cos²(half). -/
theorem bent_xy2_perpendicular_moment_eq_reduced_mass_form (mx my len half zcm : ℝ) (hmx : 0 < mx) (hmy : 0 < my) (hlen : 0 < len)
    (hhalf : 0 < half) (ezcm : zcm = 2 * my * len * cos half / (mx + 2 * my)) :
    mx * zcm ^ 2 + 2 * my * (len * cos half - zcm) ^ 2 = 2 * my * mx / (mx + 2 * my) * len ^ 2 * (cos half) ^ 2 := by
  subst ezcm
  field_simp
  ring

/-- With Λ = (A − B) + (A − C), the expression 2(A + B + C) + Λ for the energy of the level 2₂₁ equals 4A + B + C. -/
theorem level_2_21_energy_expression_eq_four_a_add_b_add_c (sA sB sC sLam : ℝ) (hsA : 0 < sA) (hsB : 0 < sB) (hsC : 0 < sC)
    (esLam : sLam = sA - sB + (sA - sC)) :
    2 * (sA + sB + sC) + sLam = 4 * sA + sB + sC := by
  subst esLam
  ring

end RigidCAsymmetricTopAMoment
